import Mathlib

/-!
# (2+1) multiphoton ionisation of hydrogen: 2s population and line width

A square laser pulse of photon flux F drives hydrogen atoms from 1s to 2s with two photons, and a third photon ionises 2s. The two-photon spectrum is assumed flat across the resonance, so rate equations hold with a constant two-photon cross-section σ₂. Excitation is weak: the 1s population N₀ stays nearly constant, and stimulated return is dropped.

The symbol t is the time since the pulse began, P is the 2s population, and k = σ₂F²N₀ is the excitation rate. The total loss rate per 2s atom is q = σᵢF + Γ, where σᵢ is the ionisation cross-section and Γ the rate of all other loss.

Without pure dephasing, the 1s–2s coherence decays at q/2, giving the Lorentzian response (q/2)/(δ² + q²/4). Here δ = 2ω − ω₀ is the detuning, with ω the laser's and ω₀ the transition's angular frequency.
-/

open Real

namespace MultiphotonIonisationOfHydrogenSPopulation

/-- For positive t, k and q, the 2s population P = (k/q)(1 − e^(−qt)) satisfies the rate equation dP/dt = k − qP. -/
theorem excited_population_satisfies_rate_equation (t k q P : ℝ) (ht : 0 < t) (hk : 0 < k) (hq : 0 < q)
    (eP : P = k / q * (1 - exp ((-q) * t))) :
    deriv (fun t ↦ k / q * (1 - exp ((-q) * t))) t = k - q * P := by
  subst eP
  have hder : HasDerivAt (fun t ↦ k / q * (1 - exp ((-q) * t))) _ t :=
    (((hasDerivAt_id' _).const_mul (-q)).exp.const_sub 1).const_mul (k / q)
  rw [hder.deriv]
  field_simp
  ring

/-- For a positive loss rate q, the Lorentzian response (q/2)/(δ² + q²/4) at detuning δ = q/2 is half its value on resonance, δ = 0. -/
theorem lorentzian_is_halved_at_detuning_half_loss_rate (q : ℝ) (hq : 0 < q) (hne : 0 ^ 2 + q ^ 2 / 4 ≠ 0) :
    q / 2 / ((q / 2) ^ 2 + q ^ 2 / 4) = q / 2 / (0 ^ 2 + q ^ 2 / 4) / 2 := by
  ring

end MultiphotonIonisationOfHydrogenSPopulation
